import Mathlib

/-!
# Time law of strain relaxation by dislocations in SiGe on Si

A SiGe layer on Si relaxes by dislocation glide and multiplication. Glide speed and multiplication per glide distance are assumed proportional to the excess strain f−s. At constant temperature, ds/dt = K(f−s)²(s+s₀), with s(0) = 0 and rate constant K.

Here sv is the relaxed strain s, fv the strain f available for relaxation, and zv the seed s₀ (initial dislocation length per area times effective Burgers component). Further, y is s/f, d is s₀/f, and law is the closed expression for Kt. With a = f+s₀ and θ = Ka²t, thH is θ at half relaxation. Against the time Kf²t, y grows at the scaled rate (1−y)²(y+d).

In tail_correction_derivative, zv instead means the delay θc = ln(1/d)−d, and vp is w = (s+s₀)/(f−s). The tail correction is Kat(f−s)−1 = (ln w+θc−1)/(1+w).
-/

open Real

namespace TimeLawOfStrainRelaxationBy

/-- The inverse rate factor 1/((f−s)²(s+s₀)) splits into the partial fractions [1/(s+s₀) + 1/(f−s)]/a² + 1/(a(f−s)²). -/
theorem inverse_rate_partial_fractions (sv fv zv : ℝ) (hsv : 0 < sv) (hfv : 0 < fv) (hzv : 0 < zv)
    (hne : (fv - sv) ^ 2 * (sv + zv) ≠ 0) (hne1 : fv - sv ≠ 0)
    (hne2 : (fv + zv) * (fv - sv) ^ 2 ≠ 0) :
    1 / ((fv - sv) ^ 2 * (sv + zv)) = (1 / (sv + zv) + 1 / (fv - sv)) / (fv + zv) ^ 2 + 1 / ((fv + zv) * (fv - sv) ^ 2) := by
  field_simp
  ring

/-- The closed expression for Kt, ln[f(s+s₀)/(s₀(f−s))]/a² + [1/(f−s) − 1/f]/a, has the derivative 1/((f−s)²(s+s₀)) with respect to the relaxed strain s. -/
theorem closed_law_derivative_eq_inverse_rate (sv fv zv : ℝ) (hsv : 0 < sv) (hfv : 0 < fv) (hzv : 0 < zv) (hne : zv * (fv - sv) ≠ 0)
    (hne1 : fv - sv ≠ 0) (hne2 : (fv - sv) ^ 2 * (sv + zv) ≠ 0) :
    deriv (fun sv ↦ log (fv * (sv + zv) / (zv * (fv - sv))) / (fv + zv) ^ 2 + (1 / (fv - sv) - 1 / fv) / (fv + zv)) sv = 1 / ((fv - sv) ^ 2 * (sv + zv)) := by
  have hder : HasDerivAt (fun sv ↦ log (fv * (sv + zv) / (zv * (fv - sv))) / (fv + zv) ^ 2 + (1 / (fv - sv) - 1 / fv) / (fv + zv)) _ sv :=
    ((((((hasDerivAt_id' _).add_const zv).const_mul fv).fun_div (((hasDerivAt_id' _).const_sub fv).const_mul zv) hne).log (by positivity)).div_const ((fv + zv) ^ 2)).fun_add ((((hasDerivAt_const _ 1).fun_div ((hasDerivAt_id' _).const_sub fv) hne1).sub_const (1 / fv)).div_const (fv + zv))
  rw [hder.deriv]
  field_simp
  ring

/-- The closed expression for Kt, multiplied by a², equals θ(y) = ln[(1+y/d)/(1−y)] + (1+d)y/(1−y), where y = s/f and d = s₀/f. -/
theorem closed_law_in_scaled_form (sv fv zv law : ℝ) (hsv : 0 < sv) (hfv : 0 < fv) (hzv : 0 < zv)
    (hne : zv * (fv - sv) ≠ 0) (hne1 : fv - sv ≠ 0) (hne2 : 1 - sv / fv ≠ 0)
    (elaw : law = log (fv * (sv + zv) / (zv * (fv - sv))) / (fv + zv) ^ 2 + (1 / (fv - sv) - 1 / fv) / (fv + zv)) :
    (fv + zv) ^ 2 * law = log ((1 + sv / fv / (zv / fv)) / (1 - sv / fv)) + (1 + zv / fv) * (sv / fv) / (1 - sv / fv) := by
  subst elaw
  field_simp
  ring

/-- The derivative of θ(y)/(1+d)² with respect to the relaxed fraction y is the reciprocal of the scaled rate (1−y)²(y+d). -/
theorem scaled_law_derivative_eq_inverse_scaled_rate (y d : ℝ) (hy : 0 < y) (hd : 0 < d) (hne : 1 - y ≠ 0) (hne1 : (1 - y) ^ 2 * (y + d) ≠ 0) :
    deriv (fun y ↦ (log ((1 + y / d) / (1 - y)) + (1 + d) * y / (1 - y)) / (1 + d) ^ 2) y = 1 / ((1 - y) ^ 2 * (y + d)) := by
  have hder : HasDerivAt (fun y ↦ (log ((1 + y / d) / (1 - y)) + (1 + d) * y / (1 - y)) / (1 + d) ^ 2) _ y :=
    ((((((hasDerivAt_id' _).div_const d).const_add 1).fun_div ((hasDerivAt_id' _).const_sub 1) hne).log (by positivity)).fun_add (((hasDerivAt_id' _).const_mul (1 + d)).fun_div ((hasDerivAt_id' _).const_sub 1) hne)).div_const ((1 + d) ^ 2)
  rw [hder.deriv]
  field_simp
  ring

/-- At y = (1−2d)/3, the scaled rate (1−y)²(y+d) equals 4(1+d)³/27. -/
theorem scaled_rate_at_stationary_point (d : ℝ) (hd : 0 < d) :
    (1 - (1 - 2 * d) / 3) ^ 2 * ((1 - 2 * d) / 3 + d) = 4 * (1 + d) ^ 3 / 27 := by
  ring

/-- For positive w and positive delay θc, the tail correction (ln w + θc − 1)/(1+w) has the derivative (2 + 1/w − θc − ln w)/(1+w)² with respect to w. -/
theorem tail_correction_derivative (zv vp : ℝ) (hzv : 0 < zv) (hvp : 0 < vp) :
    deriv (fun vp ↦ (log vp + zv - 1) / (1 + vp)) vp = (2 + 1 / vp - zv - log vp) / (1 + vp) ^ 2 := by
  have hder : HasDerivAt (fun vp ↦ (log vp + zv - 1) / (1 + vp)) _ vp :=
    ((((hasDerivAt_id' _).log (by positivity)).add_const zv).sub_const 1).fun_div ((hasDerivAt_id' _).const_add 1) (by positivity)
  rw [hder.deriv]
  field_simp
  ring

/-- At half relaxation, y = 1/2, the scaled time θ(y) equals ln(2 + 1/d) + 1 + d. -/
theorem scaled_time_at_half_relaxation (d thH : ℝ) (hd : 0 < d) (ethH : thH = log (2 + 1 / d) + 1 + d) :
    log ((1 + 1 / 2 / d) / (1 - 1 / 2)) + (1 + d) * (1 / 2) / (1 - 1 / 2) = thH := by
  subst ethH
  ring

end TimeLawOfStrainRelaxationBy
